import Mathlib

/-!
# Hydroxyl and methyl densities from mass gains in aluminium oxide ALD

An aluminium oxide film grows in cycles of an Al(CH₃)₃ pulse, a purge and a water pulse. Each methyl group that leaves in the metal pulse takes the hydrogen of one surface hydroxyl and departs as methane. Water removes the remaining methyl groups and restores the surface, so a cycle adds AlO₁.₅ per aluminium atom.

aP is the mass gain per area over metal pulse and purge, aQ that over the whole cycle. aT, aG and aF are the masses of Al(CH₃)₃, CH₄ and AlO₁.₅; xAl, xO, xC and xH are atomic masses. Per area, qM counts aluminium atoms added, qOH and gOH hydroxyls that react, and gL methyl groups left after the metal pulse. gf is the hydroxyl share gOH/(gL + gOH), written in terms of aP/aQ.

For independent errors of equal variance in aP and aQ, that variance multiplies the sums of derivative products to give first-order variances and covariances.
-/

open Real

namespace HydroxylAndMethylDensitiesFromMass

/-- The mass of one Al(CH₃)₃ and 3/2 H₂O, less that of three CH₄, equals the mass of one AlO₁.₅. -/
theorem cycle_mass_balance_per_aluminium (xAl xO xC xH : ℝ) (hxAl : 0 < xAl) (hxO : 0 < xO) (hxC : 0 < xC) (hxH : 0 < xH) :
    xAl + 3 * xC + 9 * xH + 3 * (2 * xH + xO) / 2 - 3 * (xC + 4 * xH) = xAl + 3 * xO / 2 := by
  ring

/-- Three times the aluminium uptake minus the density of reacted hydroxyls, both expressed through the mass gains, equals aP/aG − (aT − 3aG)aQ/(aF aG). -/
theorem remaining_methyl_density_from_mass_gains (aT aG aF aP aQ : ℝ) (haT : 0 < aT) (haG : 0 < aG) (haF : 0 < aF) (haP : 0 < aP)
    (haQ : 0 < aQ) :
    3 * aQ / aF - (aT * aQ / aF - aP) / aG = aP / aG - (aT - 3 * aG) * aQ / (aF * aG) := by
  field_simp
  ring

/-- The mass change in the water pulse, counted as methyl groups lost and oxygen and hydrogen gained, equals the gain over the whole cycle minus the gain in the metal pulse. -/
theorem water_pulse_mass_change_eq_cycle_minus_metal_pulse (xAl xO xC xH qM qOH : ℝ) (hxAl : 0 < xAl) (hxO : 0 < xO) (hxC : 0 < xC) (hxH : 0 < xH)
    (hqM : 0 < qM) (hqOH : 0 < qOH) :
    (-(3 * qM - qOH)) * (xC + 3 * xH) + 3 * qM * xO / 2 + qOH * xH = qM * (xAl + 3 * xO / 2) - qM * (xAl + 3 * xC + 9 * xH) + qOH * (xC + 4 * xH) := by
  ring

/-- The squared derivatives of the reacted hydroxyl density with respect to the two mass gains add up to (1 + (aT/aF)²)/aG². -/
theorem reacted_hydroxyl_density_variance_factor (aT aG aF aP aQ : ℝ) (haT : 0 < aT) (haG : 0 < aG) (haF : 0 < aF) (haP : 0 < aP)
    (haQ : 0 < aQ) :
    (deriv (fun aP ↦ (aT * aQ / aF - aP) / aG) aP) ^ 2 + (deriv (fun aQ ↦ (aT * aQ / aF - aP) / aG) aQ) ^ 2 = (1 + (aT / aF) ^ 2) / aG ^ 2 := by
  have hder1 : HasDerivAt (fun aP ↦ (aT * aQ / aF - aP) / aG) _ aP :=
    ((hasDerivAt_id' _).const_sub (aT * aQ / aF)).div_const aG
  have hder2 : HasDerivAt (fun aQ ↦ (aT * aQ / aF - aP) / aG) _ aQ :=
    ((((hasDerivAt_id' _).const_mul aT).div_const aF).sub_const aP).div_const aG
  rw [hder1.deriv, hder2.deriv]
  ring

/-- The squared derivatives of the remaining methyl density with respect to the two mass gains add up to (1 + ((aT − 3aG)/aF)²)/aG². -/
theorem remaining_methyl_density_variance_factor (aT aG aF aP aQ : ℝ) (haT : 0 < aT) (haG : 0 < aG) (haF : 0 < aF) (haP : 0 < aP)
    (haQ : 0 < aQ) :
    (deriv (fun aP ↦ 3 * aQ / aF - (aT * aQ / aF - aP) / aG) aP) ^ 2 + (deriv (fun aQ ↦ 3 * aQ / aF - (aT * aQ / aF - aP) / aG) aQ) ^ 2 = (1 + ((aT - 3 * aG) / aF) ^ 2) / aG ^ 2 := by
  have hder1 : HasDerivAt (fun aP ↦ 3 * aQ / aF - (aT * aQ / aF - aP) / aG) _ aP :=
    (((hasDerivAt_id' _).const_sub (aT * aQ / aF)).div_const aG).const_sub (3 * aQ / aF)
  have hder2 : HasDerivAt (fun aQ ↦ 3 * aQ / aF - (aT * aQ / aF - aP) / aG) _ aQ :=
    (((hasDerivAt_id' _).const_mul 3).div_const aF).fun_sub (((((hasDerivAt_id' _).const_mul aT).div_const aF).sub_const aP).div_const aG)
  rw [hder1.deriv, hder2.deriv]
  field_simp
  ring

/-- The products of the derivatives of the hydroxyl and methyl densities, summed over the two mass gains, give −(1 + aT(aT − 3aG)/aF²)/aG². -/
theorem hydroxyl_methyl_covariance_factor (aT aG aF aP aQ : ℝ) (haT : 0 < aT) (haG : 0 < aG) (haF : 0 < aF) (haP : 0 < aP)
    (haQ : 0 < aQ) :
    deriv (fun aP ↦ (aT * aQ / aF - aP) / aG) aP * deriv (fun aP ↦ 3 * aQ / aF - (aT * aQ / aF - aP) / aG) aP + deriv (fun aQ ↦ (aT * aQ / aF - aP) / aG) aQ * deriv (fun aQ ↦ 3 * aQ / aF - (aT * aQ / aF - aP) / aG) aQ = (-(1 + aT * (aT - 3 * aG) / aF ^ 2)) / aG ^ 2 := by
  have hder1 : HasDerivAt (fun aP ↦ (aT * aQ / aF - aP) / aG) _ aP :=
    ((hasDerivAt_id' _).const_sub (aT * aQ / aF)).div_const aG
  have hder2 : HasDerivAt (fun aP ↦ 3 * aQ / aF - (aT * aQ / aF - aP) / aG) _ aP :=
    (((hasDerivAt_id' _).const_sub (aT * aQ / aF)).div_const aG).const_sub (3 * aQ / aF)
  have hder3 : HasDerivAt (fun aQ ↦ (aT * aQ / aF - aP) / aG) _ aQ :=
    ((((hasDerivAt_id' _).const_mul aT).div_const aF).sub_const aP).div_const aG
  have hder4 : HasDerivAt (fun aQ ↦ 3 * aQ / aF - (aT * aQ / aF - aP) / aG) _ aQ :=
    (((hasDerivAt_id' _).const_mul 3).div_const aF).fun_sub (((((hasDerivAt_id' _).const_mul aT).div_const aF).sub_const aP).div_const aG)
  rw [hder1.deriv, hder2.deriv, hder3.deriv, hder4.deriv]
  field_simp
  ring

/-- The share of reacted hydroxyls in the sum of reacted hydroxyls and remaining methyl groups equals (aT − aF aP/aQ)/(3aG), if that sum is not zero. -/
theorem hydroxyl_share_from_mass_gain_ratio (aT aG aF aP aQ gOH gL gf : ℝ) (haT : 0 < aT) (haG : 0 < aG) (haF : 0 < aF)
    (haP : 0 < aP) (haQ : 0 < aQ) (hne : gL + gOH ≠ 0)
    (egOH : gOH = (aT * aQ / aF - aP) / aG) (egL : gL = 3 * aQ / aF - gOH)
    (egf : gf = (aT - aF * aP / aQ) / (3 * aG)) :
    gOH / (gL + gOH) = gf := by
  subst egf egL egOH
  field_simp
  ring

/-- The squared derivatives of the hydroxyl share with respect to the two mass gains add up to (aF aP/(3aG aQ))² (1/aP² + 1/aQ²). -/
theorem hydroxyl_share_variance_factor (aT aG aF aP aQ : ℝ) (haT : 0 < aT) (haG : 0 < aG) (haF : 0 < aF) (haP : 0 < aP)
    (haQ : 0 < aQ) :
    (deriv (fun aP ↦ (aT - aF * aP / aQ) / (3 * aG)) aP) ^ 2 + (deriv (fun aQ ↦ (aT - aF * aP / aQ) / (3 * aG)) aQ) ^ 2 = (aF * aP / (3 * aG * aQ)) ^ 2 * (1 / aP ^ 2 + 1 / aQ ^ 2) := by
  have hder1 : HasDerivAt (fun aP ↦ (aT - aF * aP / aQ) / (3 * aG)) _ aP :=
    ((((hasDerivAt_id' _).const_mul aF).div_const aQ).const_sub aT).div_const (3 * aG)
  have hder2 : HasDerivAt (fun aQ ↦ (aT - aF * aP / aQ) / (3 * aG)) _ aQ :=
    (((hasDerivAt_const _ (aF * aP)).fun_div (hasDerivAt_id' _) (by positivity)).const_sub aT).div_const (3 * aG)
  rw [hder1.deriv, hder2.deriv]
  field_simp
  ring

end HydroxylAndMethylDensitiesFromMass
